import Mathlib

/-!
# Dielectric relaxation of double wells with uniformly distributed barriers

An insulating film contains independent double wells, each holding one bound charge that hops thermally between wells A and B. The barrier heights V are uniformly distributed. With μ half the charge times the well separation, E the field and θ its angle to the direction from A to B, x = μE cos θ/(kT). The probability of finding the charge in B is (1 + m)/2, so m is the mean dipole along the line from A to B divided by μ. The factor y scales x and m together. The relaxation time is tau = exp(V/(kT))/(2ν), with ν the prefactor of the hopping rate, and w is the angular frequency of an oscillating field. The time t runs from the switching on of a constant field or, where tc appears, from the short circuit that follows a charging time tc.
-/

open Real

namespace DielectricRelaxationOfDoubleWellsWith

/-- Arrivals in well B minus departures from it, doubled and in units of ν exp(−V/(kT)), equal 2(sinh x − m cosh x) when the occupation probability of B is (1 + m)/2. -/
theorem hopping_rate_in_terms_of_mean_dipole (x m : ℝ) (hx : 0 < x) :
    2 * ((1 - (1 + m) / 2) * exp x - (1 + m) / 2 * exp (-x)) = 2 * (sinh x - m * cosh x) := by
  simp only [Real.sinh_eq, Real.cosh_eq, Real.tanh_eq_sinh_div_cosh]
  field_simp
  ring

/-- When x and m are both scaled by y, the first-order coefficient in y of sinh x − m cosh x at y = 0 is x − m. -/
theorem weak_field_linearization_of_hopping_rate (x m : ℝ) (hx : 0 < x) :
    deriv (fun y ↦ sinh (x * y) - m * y * cosh (x * y)) 0 = x - m := by
  have hder : HasDerivAt (fun y ↦ sinh (x * y) - m * y * cosh (x * y)) _ 0 :=
    ((hasDerivAt_id' _).const_mul x).sinh.fun_sub (((hasDerivAt_id' _).const_mul m).fun_mul ((hasDerivAt_id' _).const_mul x).cosh)
  rw [hder.deriv]
  norm_num

/-- In a constant field, the mean dipole x(1 − exp(−t/tau)), in units of μ, changes at a rate equal to its distance from x divided by tau. -/
theorem step_response_satisfies_relaxation_equation (x t tau : ℝ) (hx : 0 < x) (ht : 0 < t) (htau : 0 < tau) :
    deriv (fun t ↦ x * (1 - exp ((-t) / tau))) t = (x - x * (1 - exp ((-t) / tau))) / tau := by
  have hder : HasDerivAt (fun t ↦ x * (1 - exp ((-t) / tau))) _ t :=
    (((hasDerivAt_id' _).fun_neg.div_const tau).exp.const_sub 1).const_mul x
  rw [hder.deriv]
  ring

/-- The integrand over relaxation times for the real part of the permittivity, 1/(tau(1 + w²tau²)), equals 1/tau minus w²tau/(1 + w²tau²). -/
theorem permittivity_integrand_split (w tau : ℝ) (hw : 0 < w) (htau : 0 < tau) :
    1 / (tau * (1 + w ^ 2 * tau ^ 2)) = 1 / tau - w ^ 2 * tau / (1 + w ^ 2 * tau ^ 2) := by
  field_simp
  ring

/-- If a field step gives a current inversely proportional to the time since the step, then switching the field on and short-circuiting a time tc later give the total −tc/(t(t + tc)), in units of the common prefactor. -/
theorem discharge_current_from_superposed_steps (t tc : ℝ) (ht : 0 < t) (htc : 0 < tc) :
    1 / (t + tc) - 1 / t = (-tc) / (t * (t + tc)) := by
  field_simp
  ring

end DielectricRelaxationOfDoubleWellsWith
